import Mathlib

/-!
# Width sensitivity of narrow assist features in projection lithography

An isolated line-type assist feature on a thin photomask is either a clear slot in an opaque field or an opaque bar in a clear field. It is imaged in focus by an aberration-free lens under a single plane wave at normal incidence, in the scalar description. Here w is the width of the feature at wafer scale, L the vacuum wavelength and n the image-side numerical aperture. Intensities are normalised to 1 in a large clear area. The narrow-feature approximation is taken as a premise: the field at the image centre is 2·n·w/L for the slot and 1 − 2·n·w/L for the bar, and the centre intensity is the square of this field. The derivatives are taken with respect to w, at fixed L and n.
-/

open Real

namespace WidthSensitivityOfNarrowAssistFeatures

/-- The derivative of the clear slot's narrow-feature centre intensity with respect to its width is 4·n/L times the slot's centre field. -/
theorem deriv_slot_center_intensity (w L n : ℝ) (hw : 0 < w) (hL : 0 < L) (hn : 0 < n) :
    deriv (fun w ↦ (2 * n * w / L) ^ 2) w = 4 * n / L * (2 * n * w / L) := by
  have hder : HasDerivAt (fun w ↦ (2 * n * w / L) ^ 2) _ w :=
    (((hasDerivAt_id' _).const_mul (2 * n)).div_const L).fun_pow 2
  rw [hder.deriv]
  ring

/-- The derivative of the opaque bar's narrow-feature centre intensity with respect to its width is −4·n/L times the bar's centre field. -/
theorem deriv_bar_center_intensity (w L n : ℝ) (hw : 0 < w) (hL : 0 < L) (hn : 0 < n) :
    deriv (fun w ↦ (1 - 2 * n * w / L) ^ 2) w = (-4) * n / L * (1 - 2 * n * w / L) := by
  have hder : HasDerivAt (fun w ↦ (1 - 2 * n * w / L) ^ 2) _ w :=
    ((((hasDerivAt_id' _).const_mul (2 * n)).div_const L).const_sub 1).fun_pow 2
  rw [hder.deriv]
  ring

end WidthSensitivityOfNarrowAssistFeatures
